import Mathlib

/-!
# Emittance and focal length of an ion beam from its widths along a drift

H⁺ ions leave a uniformly filled round aperture of radius a with Maxwellian transverse velocities at temperature Ti, independent of position. They cross a thin accelerating gap of voltage V and focal length fl, then drift without forces. Motion is paraxial and nonrelativistic. The theorems assume that the squared rms width in one transverse plane, at distance z from the gap, is A(1 − z/fl)² + th²z². Here A = a²/4 is the squared rms width at the gap, and th is the rms thermal angle: th² = kTi/(2qV), with Boltzmann constant k and elementary charge q. The rms emittance ε satisfies ε² = A·th². L is the spacing of the measuring stations, and q0, q1, q2, q3 are the squared rms widths at z = 0, L, 2L, 3L. A, th, fl and L are positive.
-/

open Real

namespace EmittanceAndFocalLengthOfAn

/-- Heron's expression for the squared area of a triangle with sides √q0, 2√q1 and √q2 equals L²·A·th², the squared station spacing times the squared emittance, whatever the focal length. -/
theorem heron_expression_eq_spacing_sq_mul_emittance_sq (A th fl L q0 q1 q2 : ℝ) (hA : 0 < A) (hth : 0 < th) (hfl : 0 < fl) (hL : 0 < L)
    (eq0 : q0 = A) (eq1 : q1 = A * (1 - L / fl) ^ 2 + th ^ 2 * L ^ 2)
    (eq2 : q2 = A * (1 - 2 * L / fl) ^ 2 + th ^ 2 * (2 * L) ^ 2) :
    (8 * q0 * q1 + 8 * q1 * q2 + 2 * q0 * q2 - q0 ^ 2 - 16 * q1 ^ 2 - q2 ^ 2) / 16 = L ^ 2 * A * th ^ 2 := by
  subst eq2 eq1 eq0
  ring

/-- The combination 3·q0 − 4·q1 + q2 of the first three squared widths equals 4·L·q0/fl, whatever the thermal angle. -/
theorem focal_length_relation_from_three_widths (A th fl L q0 q1 q2 : ℝ) (hA : 0 < A) (hth : 0 < th) (hfl : 0 < fl) (hL : 0 < L)
    (eq0 : q0 = A) (eq1 : q1 = A * (1 - L / fl) ^ 2 + th ^ 2 * L ^ 2)
    (eq2 : q2 = A * (1 - 2 * L / fl) ^ 2 + th ^ 2 * (2 * L) ^ 2) :
    3 * q0 - 4 * q1 + q2 = 4 * L * q0 / fl := by
  subst eq2 eq1 eq0
  ring

/-- The second difference of the first three squared widths, divided by 2L², equals the squared thermal angle th² plus the focusing contribution A/fl². -/
theorem second_difference_gives_thermal_plus_focusing_spread (A th fl L q0 q1 q2 : ℝ) (hA : 0 < A) (hth : 0 < th) (hfl : 0 < fl) (hL : 0 < L)
    (eq0 : q0 = A) (eq1 : q1 = A * (1 - L / fl) ^ 2 + th ^ 2 * L ^ 2)
    (eq2 : q2 = A * (1 - 2 * L / fl) ^ 2 + th ^ 2 * (2 * L) ^ 2) :
    (q0 - 2 * q1 + q2) / (2 * L ^ 2) = th ^ 2 + A / fl ^ 2 := by
  subst eq2 eq1 eq0
  field_simp
  ring

/-- The squared widths at the four equally spaced stations satisfy q3 + 3·q1 = 3·q2 + q0, so their third difference is zero. -/
theorem third_difference_of_squared_widths_vanishes (A th fl L q0 q1 q2 q3 : ℝ) (hA : 0 < A) (hth : 0 < th) (hfl : 0 < fl) (hL : 0 < L)
    (eq0 : q0 = A) (eq1 : q1 = A * (1 - L / fl) ^ 2 + th ^ 2 * L ^ 2)
    (eq2 : q2 = A * (1 - 2 * L / fl) ^ 2 + th ^ 2 * (2 * L) ^ 2)
    (eq3 : q3 = A * (1 - 3 * L / fl) ^ 2 + th ^ 2 * (3 * L) ^ 2) :
    q3 + 3 * q1 = 3 * q2 + q0 := by
  subst eq3 eq2 eq1 eq0
  ring

/-- The combination (4·q1 − q0 − q2)/2, which represents the mean product of an ion's transverse positions at z = 0 and z = 2L, equals A·(1 − 2L/fl). -/
theorem position_correlation_expression_from_three_widths (A th fl L q0 q1 q2 : ℝ) (hA : 0 < A) (hth : 0 < th) (hfl : 0 < fl) (hL : 0 < L)
    (eq0 : q0 = A) (eq1 : q1 = A * (1 - L / fl) ^ 2 + th ^ 2 * L ^ 2)
    (eq2 : q2 = A * (1 - 2 * L / fl) ^ 2 + th ^ 2 * (2 * L) ^ 2) :
    (4 * q1 - q0 - q2) / 2 = A * (1 - 2 * L / fl) := by
  subst eq2 eq1 eq0
  ring

end EmittanceAndFocalLengthOfAn
